import Mathlib

/-!
# Two-site model of boron nitride layers: density response and terms of the RPA energy

Two electrons occupy a boron-like site B and a nitrogen-like site N, modelling facing boron nitride layers in the random phase approximation (RPA). The hopping is t, the on-site repulsion U, and the Kohn–Sham potential +v on B and −v on N, with t,U,v>0. The levels are ±ep, where ep=√(t²+v²); sv=v/ep and cv=t/ep. The occupation difference, B minus N, is mv=−2·sv; its static response to v is chi=−2·cv²/ep. EHar and Ex are the Hartree and exchange energies.

The reference exchange-correlation functional is the exchange energy multiplied by a constant a; kap=U(2−a)/4 is half the on-site Hartree-exchange-correlation kernel. The external potential is +wv on B and −wv on N; self-consistency gives wv=v+2·kap·v/ep. Om=√(4ep²+4Ut²/ep) is the RPA excitation energy, and Dv=Om+2ep. Finally, astar=ep(Om+6ep)/(Om(Om+2ep)) replaces a when the reference exchange-correlation potential is replaced by the optimised effective potential.
-/

open Real

namespace TwoSiteModelOfBoronNitride

/-- At ω = 0, the imaginary-frequency response −8t²/(ep·(ω² + 4ep²)) equals the static response chi = −2·cv²/ep. -/
theorem response_at_zero_frequency_eq_static_response (t v ep cv chi : ℝ) (ht : 0 < t) (hv : 0 < v)
    (hne : √(t ^ 2 + v ^ 2) * (0 ^ 2 + 4 * (√(t ^ 2 + v ^ 2)) ^ 2) ≠ 0)
    (eep : ep = √(t ^ 2 + v ^ 2)) (ecv : cv = t / ep) (echi : chi = (-2) * cv ^ 2 / ep) :
    (-8) * t ^ 2 / (√(t ^ 2 + v ^ 2) * (0 ^ 2 + 4 * (√(t ^ 2 + v ^ 2)) ^ 2)) = chi := by
  subst echi ecv eep
  ring

/-- At fixed hopping, the derivative of the occupation difference −2v/√(t² + v²) with respect to the Kohn–Sham potential v equals chi = −2·cv²/ep. -/
theorem deriv_occupation_difference_eq_static_response (t v ep cv chi : ℝ) (ht : 0 < t) (hv : 0 < v) (eep : ep = √(t ^ 2 + v ^ 2))
    (ecv : cv = t / ep) (echi : chi = (-2) * cv ^ 2 / ep) :
    deriv (fun v ↦ (-2) * (v / √(t ^ 2 + v ^ 2))) v = chi := by
  subst echi ecv eep
  have hder : HasDerivAt (fun v ↦ (-2) * (v / √(t ^ 2 + v ^ 2))) _ v :=
    ((hasDerivAt_id' _).fun_div ((((hasDerivAt_id' _).fun_pow 2).const_add (t ^ 2)).sqrt (by positivity)) (by positivity)).const_mul (-2)
  rw [hder.deriv]
  field_simp
  rw [Real.sq_sqrt (by positivity)]
  ring

/-- With site occupations n_B = 1 + mv/2 and n_N = 1 − mv/2, the Hartree energy U(n_B² + n_N²)/2 equals U + U·mv²/4. -/
theorem hartree_energy_in_terms_of_occupation_difference (t U v ep sv mv EHar : ℝ) (ht : 0 < t) (hU : 0 < U) (hv : 0 < v)
    (eep : ep = √(t ^ 2 + v ^ 2)) (esv : sv = v / ep) (emv : mv = (-2) * sv)
    (eEHar : EHar = U + U * mv ^ 2 / 4) :
    U * ((1 + mv / 2) ^ 2 + (1 - mv / 2) ^ 2) / 2 = EHar := by
  subst eEHar emv esv eep
  ring

/-- With site occupations n_B = 1 + mv/2 and n_N = 1 − mv/2, the exchange energy −U(n_B² + n_N²)/4 equals −U/2 − U·mv²/8. -/
theorem exchange_energy_in_terms_of_occupation_difference (t U v ep sv mv Ex : ℝ) (ht : 0 < t) (hU : 0 < U) (hv : 0 < v)
    (eep : ep = √(t ^ 2 + v ^ 2)) (esv : sv = v / ep) (emv : mv = (-2) * sv)
    (eEx : Ex = (-U) / 2 - U * mv ^ 2 / 8) :
    (-U) * ((1 + mv / 2) ^ 2 + (1 - mv / 2) ^ 2) / 4 = Ex := by
  subst eEx emv esv eep
  ring

/-- For a > 0 and the self-consistent relation between wv and v, the density-response term (wv − v + U·mv/4)·chi in the slope of the electronic energy with respect to v equals (a − 1)·U·sv·cv²/ep. -/
theorem density_response_term_at_self_consistency (t U v a ep cv chi sv mv kap wv : ℝ) (ht : 0 < t) (hU : 0 < U) (hv : 0 < v) (ha : 0 < a)
    (eep : ep = √(t ^ 2 + v ^ 2)) (ecv : cv = t / ep) (echi : chi = (-2) * cv ^ 2 / ep)
    (esv : sv = v / ep) (emv : mv = (-2) * sv) (ekap : kap = U * (2 - a) / 4)
    (ewv : wv = v + 2 * kap * v / ep) :
    (wv - v + U * mv / 4) * chi = (a - 1) * U * sv * cv ^ 2 / ep := by
  subst ewv ekap emv esv echi ecv eep
  ring

/-- The coefficient astar of the optimised effective potential satisfies 1 − astar = (Om − 2ep)(Om + 3ep)/(Om·Dv). -/
theorem one_sub_optimised_potential_coefficient_factorises (t U v ep Om Dv astar : ℝ) (ht : 0 < t) (hU : 0 < U) (hv : 0 < v)
    (eep : ep = √(t ^ 2 + v ^ 2)) (eOm : Om = √(4 * ep ^ 2 + 4 * U * t ^ 2 / ep))
    (eDv : Dv = Om + 2 * ep) (eastar : astar = ep * (Om + 6 * ep) / (Om * (Om + 2 * ep))) :
    1 - astar = (Om - 2 * ep) * (Om + 3 * ep) / (Om * Dv) := by
  subst eastar eDv eOm eep
  field_simp
  ring

end TwoSiteModelOfBoronNitride
